import Mathlib

/-!
# Two algebraic steps in exact second-order response and the Hubbard dimer

Interacting lattice electrons (ħ = 1) are perturbed by site potentials B and B′ at frequencies nu and nup. Excited states n and m have excitation energies wn and wm. In the second-order von Neumann equation for the density-matrix element nm, the source term proportional to B_n B′_m (matrix elements of B and B′ between the ground state and n and m, respectively) has the coefficient −1/(nup + wm) − 1/(nu − wn). The element itself is multiplied by nu + nup − wn + wm.

The second theorem concerns the two-electron Hubbard dimer with on-site repulsion uu, site-energy difference vv and hopping tt. Its three singlet energies are the roots of E((E − uu)² − vv²) − 4tt²(E − uu). They sum to 2uu, so they are equally spaced when the middle one is 2uu/3. These physical statements are premises; the theorems prove only the algebra.
-/

open Real

namespace TwoAlgebraicStepsInExactSecond

/-- For positive frequencies and excitation energies with nu ≠ wn, the source coefficient −1/(nup + wm) − 1/(nu − wn) equals −(nu + nup − wn + wm) divided by (nu − wn)(nup + wm). -/
theorem second_order_source_coefficient_as_single_fraction (nu nup wn wm : ℝ) (hnu : 0 < nu) (hnup : 0 < nup) (hwn : 0 < wn) (hwm : 0 < wm)
    (hne : nu - wn ≠ 0) (hne1 : (nu - wn) * (nup + wm) ≠ 0) :
    (-1) / (nup + wm) - 1 / (nu - wn) = (-(nu + nup - wn + wm)) / ((nu - wn) * (nup + wm)) := by
  field_simp
  ring

/-- For positive uu, vv and tt, the polynomial whose roots are the dimer's singlet energies takes the value (2uu/3)(uu²/9 + 2tt² − vv²) at E = 2uu/3. -/
theorem dimer_energy_polynomial_at_two_thirds_repulsion (uu vv tt : ℝ) (huu : 0 < uu) (hvv : 0 < vv) (htt : 0 < tt) :
    2 * uu / 3 * ((2 * uu / 3 - uu) ^ 2 - vv ^ 2) - 4 * tt ^ 2 * (2 * uu / 3 - uu) = 2 * uu / 3 * (uu ^ 2 / 9 + 2 * tt ^ 2 - vv ^ 2) := by
  ring

end TwoAlgebraicStepsInExactSecond
